import Mathlib

/-!
# Boron pile-up ahead of a crystallisation front

A planar crystallisation front moves at constant speed vs into a semi-infinite amorphous alloy whose boron fraction far ahead is cb. Both phases have equal atomic density. Boron diffuses with constant coefficient Ds in the amorphous phase and is immobile in the crystal; ks is the constant crystal-to-amorphous ratio of boron fractions at the front. At distance z ahead, prof is the steady boron fraction c(z). The flux in the front's frame is −Ds·dc/dz − vs·c.

A two-site model uses cells of width a, boron fractions c₁ and c₂, and diffusive exchange flux vs·g·(c₁ − c₂); ps = vs·a/Ds. Its steady excess over cb falls by the factor g/(g+1) from site 1 to site 2. Matched exchange means g = 1/(exp(ps) − 1). Then ps·(1 + exp(−ps)) is the ratio of two-site to continuum stored boron excess.
-/

open Real

namespace BoronPileUpAheadOfA

/-- For the profile c(z) = cb·[1 + (1 − ks)/ks·exp(−vs·z/Ds)], the boron flux −Ds·dc/dz − vs·c equals −vs·cb at every distance z > 0 ahead of the front. -/
theorem steady_profile_has_constant_boron_flux (z Ds vs cb ks prof : ℝ) (hz : 0 < z) (hDs : 0 < Ds) (hvs : 0 < vs) (hcb : 0 < cb)
    (hks : 0 < ks) (eprof : prof = cb * (1 + (1 - ks) / ks * exp ((-vs) * z / Ds))) :
    (-Ds) * deriv (fun z ↦ cb * (1 + (1 - ks) / ks * exp ((-vs) * z / Ds))) z - vs * prof = (-vs) * cb := by
  subst eprof
  have hder : HasDerivAt (fun z ↦ cb * (1 + (1 - ks) / ks * exp ((-vs) * z / Ds))) _ z :=
    (((((hasDerivAt_id' _).const_mul (-vs)).div_const Ds).exp.const_mul ((1 - ks) / ks)).const_add 1).const_mul cb
  rw [hder.deriv]
  field_simp
  ring

/-- With matched exchange, g = 1/(exp(ps) − 1) for ps > 0, the site-to-site decay ratio g/(g+1) equals exp(−ps). -/
theorem matched_exchange_decay_ratio_eq_exp_neg (ps : ℝ) (hps : 0 < ps) (hne : 1 / (exp ps - 1) + 1 ≠ 0) (hne1 : exp ps - 1 ≠ 0) :
    1 / (exp ps - 1) / (1 / (exp ps - 1) + 1) = exp (-ps) := by
  simp only [Real.exp_add, Real.exp_sub, Real.exp_neg]
  field_simp
  ring

/-- For ps > 0, the ratio ps·(1 + exp(−ps)) of two-site to continuum stored excess under matched exchange has derivative 1 + (1 − ps)·exp(−ps) with respect to ps. -/
theorem derivative_of_stored_excess_ratio (ps : ℝ) (hps : 0 < ps) :
    deriv (fun ps ↦ ps * (1 + exp (-ps))) ps = 1 + (1 - ps) * exp (-ps) := by
  have hder : HasDerivAt (fun ps ↦ ps * (1 + exp (-ps))) _ ps :=
    (hasDerivAt_id' _).fun_mul ((hasDerivAt_id' _).fun_neg.exp.const_add 1)
  rw [hder.deriv]
  ring

end BoronPileUpAheadOfA
